import Mathlib

/-!
# Dopant balance in a finite-volume theta scheme with D ∝ C²

A dopant diffuses along a row of three mesh cells, with diffusivity D(C) = Dr·(C/Cr)², where Dr is the value at the reference concentration Cr. In a time step tau, the concentrations go from x1, x2, x3 to y1, y2, y3. The new rates have weight th, the old ones 1 − th. Atoms cross from cell 1 to 2 and from 2 to 3 at the rates g1 and g2 times the difference of the cubed concentrations, with g = A·Dr/(3·Cr²·d) for face area A and centre distance d. The inflow rates through the outer boundaries of cells 1 and 3 are ga and gb at the old time, ea and eb at the new. The numbers of atoms gained by the cells are inc1, inc2, inc3, and v1 is the volume of cell 1. Two neighbouring cells considered separately have concentrations ca and cb.
-/

open Real

namespace DopantBalanceInAFiniteVolume

/-- If each cell gains the time step times its weighted net inflow, the total number of dopant atoms in the three cells changes by the time step times the weighted inflow through the two outer boundaries. -/
theorem dose_change_eq_weighted_boundary_inflow (x1 x2 x3 y1 y2 y3 g1 g2 tau th ga gb ea eb inc1 inc2 inc3 : ℝ) (hx1 : 0 < x1)
    (hx2 : 0 < x2) (hx3 : 0 < x3) (hy1 : 0 < y1) (hy2 : 0 < y2) (hy3 : 0 < y3) (hg1 : 0 < g1)
    (hg2 : 0 < g2) (htau : 0 < tau) (hth : 0 < th)
    (einc1 : inc1 = tau * (th * (ea - g1 * (y1 ^ 3 - y2 ^ 3)) + (1 - th) * (ga - g1 * (x1 ^ 3 - x2 ^ 3))))
    (einc2 : inc2 = tau * (th * (g1 * (y1 ^ 3 - y2 ^ 3) - g2 * (y2 ^ 3 - y3 ^ 3)) + (1 - th) * (g1 * (x1 ^ 3 - x2 ^ 3) - g2 * (x2 ^ 3 - x3 ^ 3))))
    (einc3 : inc3 = tau * (th * (g2 * (y2 ^ 3 - y3 ^ 3) + eb) + (1 - th) * (g2 * (x2 ^ 3 - x3 ^ 3) + gb))) :
    inc1 + inc2 + inc3 = tau * (th * (ea + eb) + (1 - th) * (ga + gb)) := by
  subst einc3 einc2 einc1
  ring

/-- If each of two neighbouring cells computes the exchange with its own diffusivity, the gain of cell b minus the loss of cell a, as rates multiplied by d/A, is −Dr·(ca − cb)²·(ca + cb)/Cr². -/
theorem pair_balance_with_separate_diffusivities (ca cb Dr Cr : ℝ) (hca : 0 < ca) (hcb : 0 < cb) (hDr : 0 < Dr) (hCr : 0 < Cr) :
    Dr * (cb / Cr) ^ 2 * (ca - cb) - Dr * (ca / Cr) ^ 2 * (ca - cb) = (-Dr) * (ca - cb) ^ 2 * (ca + cb) / Cr ^ 2 := by
  ring

/-- The residual of cell 1 is its gain in atoms, v1·(y1 − x1), minus the time step times its weighted net inflow. Its derivative with respect to the new concentration y2 of the neighbouring cell is −3·th·tau·g1·y2². -/
theorem deriv_first_cell_residual_wrt_neighbour_concentration (x1 x2 y1 y2 v1 g1 tau th ga ea : ℝ) (hx1 : 0 < x1) (hx2 : 0 < x2) (hy1 : 0 < y1)
    (hy2 : 0 < y2) (hv1 : 0 < v1) (hg1 : 0 < g1) (htau : 0 < tau) (hth : 0 < th) :
    deriv (fun y2 ↦ v1 * (y1 - x1) - tau * (th * (ea - g1 * (y1 ^ 3 - y2 ^ 3)) + (1 - th) * (ga - g1 * (x1 ^ 3 - x2 ^ 3)))) y2 = (-3) * th * tau * g1 * y2 ^ 2 := by
  have hder : HasDerivAt (fun y2 ↦ v1 * (y1 - x1) - tau * (th * (ea - g1 * (y1 ^ 3 - y2 ^ 3)) + (1 - th) * (ga - g1 * (x1 ^ 3 - x2 ^ 3)))) _ y2 :=
    ((((((((hasDerivAt_id' _).fun_pow 3).const_sub (y1 ^ 3)).const_mul g1).const_sub ea).const_mul th).add_const ((1 - th) * (ga - g1 * (x1 ^ 3 - x2 ^ 3)))).const_mul tau).const_sub (v1 * (y1 - x1))
  rw [hder.deriv]
  ring

end DopantBalanceInAFiniteVolume
